import Mathlib

/-!
# Nanowire detector with a hotspot: circuit response, stability cubic and recovery

A constant source current Ibs feeds a nanowire in parallel with a shunt of resistance RLs. The wire has inductance Ls in series with its hotspot resistance. For wire current Iw and hotspot resistance Rw, the circuit equation is Ls·dIw/dt = RLs·Ibs − (RLs + Rw)·Iw. The hotspot keeps its size at the wire current Is, where its steady resistance is RLs·(Ibs/Is − 1).

Small deviations from this steady state vary as exp(s·t), with t the time. If the hotspot's growth rate follows the current with a thermal lag, the exponent s obeys a cubic equation. The cubic, with leading coefficient 1, has a real root −p and the remaining factor s² + q·s + m. In the recovery, the hotspot resistance is zero, t counts from its start, and the wire current starts at Is.
-/

open Real

namespace NanowireDetectorWithAHotspotCircuit

/-- The sum of the shunt resistance and the steady hotspot resistance, multiplied by the steady wire current, equals the shunt resistance times the source current. -/
theorem loop_resistance_mul_steady_current (RLs Is Ibs : ℝ) (hRLs : 0 < RLs) (hIs : 0 < Is) (hIbs : 0 < Ibs) :
    (RLs + RLs * (Ibs / Is - 1)) * Is = RLs * Ibs := by
  field_simp
  ring

/-- With the hotspot at its steady resistance, the derivative of dIw/dt with respect to the wire current Iw is −RLs·Ibs/(Is·Ls). -/
theorem deriv_current_rate_wrt_wire_current (Ls RLs Is Ibs Iw : ℝ) (hLs : 0 < Ls) (hRLs : 0 < RLs) (hIs : 0 < Is) (hIbs : 0 < Ibs)
    (hIw : 0 < Iw) :
    deriv (fun Iw ↦ (RLs * Ibs - (RLs + RLs * (Ibs / Is - 1)) * Iw) / Ls) Iw = (-RLs) * Ibs / (Is * Ls) := by
  have hder : HasDerivAt (fun Iw ↦ (RLs * Ibs - (RLs + RLs * (Ibs / Is - 1)) * Iw) / Ls) _ Iw :=
    (((hasDerivAt_id' _).const_mul (RLs + RLs * (Ibs / Is - 1))).const_sub (RLs * Ibs)).div_const Ls
  rw [hder.deriv]
  ring

/-- At the steady wire current Is, the derivative of dIw/dt with respect to the hotspot resistance Rw is −Is/Ls. -/
theorem deriv_current_rate_wrt_hotspot_resistance (Ls RLs Is Ibs Rw : ℝ) (hLs : 0 < Ls) (hRLs : 0 < RLs) (hIs : 0 < Is) (hIbs : 0 < Ibs)
    (hRw : 0 < Rw) :
    deriv (fun Rw ↦ (RLs * Ibs - (RLs + Rw) * Is) / Ls) Rw = (-Is) / Ls := by
  have hder : HasDerivAt (fun Rw ↦ (RLs * Ibs - (RLs + Rw) * Is) / Ls) _ Rw :=
    ((((hasDerivAt_id' _).const_add RLs).mul_const Is).const_sub (RLs * Ibs)).div_const Ls
  rw [hder.deriv]
  ring

/-- The product of the factors s + p and s² + q·s + m is a cubic in s with the coefficients 1, p + q, m + p·q and p·m. -/
theorem stability_cubic_factored_form (s p m q : ℝ) (hs : 0 < s) (hp : 0 < p) (hm : 0 < m) :
    (s + p) * (s ^ 2 + q * s + m) = s ^ 3 + (p + q) * s ^ 2 + (m + p * q) * s + p * m := by
  ring

/-- For the cubic with these factors, the product of the s² and s coefficients minus the constant term equals q·(p² + m + p·q). -/
theorem stability_combination_eq_q_mul (p m q : ℝ) (hp : 0 < p) (hm : 0 < m) :
    (p + q) * (m + p * q) - p * m = q * (p ^ 2 + m + p * q) := by
  ring

/-- When the wire current recovers as Ibs − (Ibs − Is)·exp(−RLs·t/Ls), the voltage across the inductance is RLs·(Ibs − Is)·exp(−RLs·t/Ls). -/
theorem inductive_voltage_during_recovery (Ls RLs Is Ibs t : ℝ) (hLs : 0 < Ls) (hRLs : 0 < RLs) (hIs : 0 < Is) (hIbs : 0 < Ibs)
    (ht : 0 < t) :
    Ls * deriv (fun t ↦ Ibs - (Ibs - Is) * exp ((-RLs) * t / Ls)) t = RLs * (Ibs - Is) * exp ((-RLs) * t / Ls) := by
  have hder : HasDerivAt (fun t ↦ Ibs - (Ibs - Is) * exp ((-RLs) * t / Ls)) _ t :=
    ((((hasDerivAt_id' _).const_mul (-RLs)).div_const Ls).exp.const_mul (Ibs - Is)).const_sub Ibs
  rw [hder.deriv]
  field_simp

end NanowireDetectorWithAHotspotCircuit
